import Mathlib

/-!
# Depth of the nitrogen front in a silicon oxynitride film under an oxygen plasma

Oxygen atoms enter a silicon oxynitride film at a fixed net flux Js, diffuse with coefficient Ds and are lost in the oxide network with first-order rate constant rs. Their consumption by nitrogen is neglected. Their concentration at depth x is taken as steady, C = Cs·exp(−x/ls), with decay length ls = √(Ds/rs) and surface concentration Cs = Js/√(Ds·rs).

Bound nitrogen is immobile, starts at the uniform concentration Ns and is removed at the rate ks·C·N, where N is its concentration and ks the removal rate constant. After an exposure time ts, N = Ns·exp(−ks·Cs·ts·exp(−x/ls)). The front is the depth at which half of the nitrogen is gone: xₕ = √(Ds/rs)·log(ks·Js·ts/(√(Ds·rs)·log 2)), provided this lies within the film. Here log is the natural logarithm, and all variables are positive.
-/

open Real

namespace DepthOfTheNitrogenFrontIn

/-- At a fixed depth x, the derivative of the nitrogen profile N with respect to exposure time equals −ks·C·N, where C = Cs·exp(−x/ls) is the local oxygen atom concentration. -/
theorem nitrogen_profile_satisfies_removal_rate_law (x ls ks Cs ts Ns : ℝ) (hx : 0 < x) (hls : 0 < ls) (hks : 0 < ks) (hCs : 0 < Cs)
    (hts : 0 < ts) (hNs : 0 < Ns) :
    deriv (fun ts ↦ Ns * exp ((-ks) * Cs * ts * exp ((-x) / ls))) ts = (-ks) * Cs * exp ((-x) / ls) * Ns * exp ((-ks) * Cs * ts * exp ((-x) / ls)) := by
  have hder : HasDerivAt (fun ts ↦ Ns * exp ((-ks) * Cs * ts * exp ((-x) / ls))) _ ts :=
    (((hasDerivAt_id' _).const_mul ((-ks) * Cs)).mul_const (exp ((-x) / ls))).exp.const_mul Ns
  rw [hder.deriv]
  ring

/-- The exposure time times the derivative of the front depth with respect to that time, ts·∂xₕ/∂ts, equals the oxygen decay length √(Ds/rs). -/
theorem front_shift_per_log_exposure_time_eq_decay_length (ks ts Ds rs Js : ℝ) (hks : 0 < ks) (hts : 0 < ts) (hDs : 0 < Ds) (hrs : 0 < rs)
    (hJs : 0 < Js) (hne : √(Ds * rs) * log 2 ≠ 0) :
    ts * deriv (fun ts ↦ √(Ds / rs) * log (ks * Js * ts / (√(Ds * rs) * log 2))) ts = √(Ds / rs) := by
  have hder : HasDerivAt (fun ts ↦ √(Ds / rs) * log (ks * Js * ts / (√(Ds * rs) * log 2))) _ ts :=
    ((((hasDerivAt_id' _).const_mul (ks * Js)).div_const (√(Ds * rs) * log 2)).log (by positivity)).const_mul (√(Ds / rs))
  rw [hder.deriv]
  field_simp

/-- The entering oxygen flux times the derivative of the front depth with respect to that flux, Js·∂xₕ/∂Js, equals the oxygen decay length √(Ds/rs). -/
theorem front_shift_per_log_flux_eq_decay_length (ks ts Ds rs Js : ℝ) (hks : 0 < ks) (hts : 0 < ts) (hDs : 0 < Ds) (hrs : 0 < rs)
    (hJs : 0 < Js) (hne : √(Ds * rs) * log 2 ≠ 0) :
    Js * deriv (fun Js ↦ √(Ds / rs) * log (ks * Js * ts / (√(Ds * rs) * log 2))) Js = √(Ds / rs) := by
  have hder : HasDerivAt (fun Js ↦ √(Ds / rs) * log (ks * Js * ts / (√(Ds * rs) * log 2))) _ Js :=
    (((((hasDerivAt_id' _).const_mul ks).mul_const ts).div_const (√(Ds * rs) * log 2)).log (by positivity)).const_mul (√(Ds / rs))
  rw [hder.deriv]
  field_simp

/-- The nitrogen removal rate constant times the derivative of the front depth with respect to that constant, ks·∂xₕ/∂ks, equals the oxygen decay length √(Ds/rs). -/
theorem front_shift_per_log_removal_constant_eq_decay_length (ks ts Ds rs Js : ℝ) (hks : 0 < ks) (hts : 0 < ts) (hDs : 0 < Ds) (hrs : 0 < rs)
    (hJs : 0 < Js) (hne : √(Ds * rs) * log 2 ≠ 0) :
    ks * deriv (fun ks ↦ √(Ds / rs) * log (ks * Js * ts / (√(Ds * rs) * log 2))) ks = √(Ds / rs) := by
  have hder : HasDerivAt (fun ks ↦ √(Ds / rs) * log (ks * Js * ts / (√(Ds * rs) * log 2))) _ ks :=
    (((((hasDerivAt_id' _).mul_const Js).mul_const ts).div_const (√(Ds * rs) * log 2)).log (by positivity)).const_mul (√(Ds / rs))
  rw [hder.deriv]
  field_simp

end DepthOfTheNitrogenFrontIn
